import Mathlib

/-!
# Spinodal instability of an ultrathin liquid film: trough depth, wall conditions and slip

Van der Waals forces destabilise an inertialess liquid film (mean thickness hh, viscosity mus, surface tension gams, Hamaker constant Aas) on a rigid wafer. Ripples of wavenumber k grow when k² < kc2.

Without slip, the fastest long wave has e-folding time t0s. To second order in its relative amplitude al, its thickness profile is hh·(1+al·cos(X)−al²·cos(2X)/2), with phase X.

In Stokes flow without slip, with q = k·hh and y equal to k times the height above the wafer, the vertical velocity is proportional to w(y) = (cosh(q)+q·sinh(q))·(sinh(y)−y·cosh(y))+q·y·cosh(q)·sinh(y).

For slip length bs ≫ hh, the growth rate times tfs is Bb·v(1−v)/(1+Bb·v), where v = k²/kc2, Bb = 4·kc2·hh·bs, and tfs is the shortest e-folding time at infinite slip. The fastest mode has v = 1/(1+rr), with rr = √(1+Bb). These expressions are taken as given.
-/

open Real

namespace SpinodalInstabilityOfAnUltrathinLiquid

/-- At the trough X = π, the second-order thickness profile lies below the mean thickness by the fraction al + al²/2. -/
theorem trough_depth_of_second_order_profile (al : ℝ) (hal : 0 < al) :
    1 - (1 + al * cos π - al ^ 2 * cos (2 * π) / 2) = al + al ^ 2 / 2 := by
  simp
  ring

/-- The vertical velocity profile w(y) vanishes at the wafer, stated as 1 + w(0) = 1. -/
theorem vertical_velocity_vanishes_at_wafer (q : ℝ) (hq : 0 < q) :
    1 + ((cosh q + q * sinh q) * (sinh 0 - 0 * cosh 0) + q * 0 * cosh q * sinh 0) = 1 := by
  norm_num

/-- The derivative of the vertical velocity profile w with respect to y vanishes at the wafer, stated as 1 + w′(0) = 1. -/
theorem vertical_velocity_derivative_vanishes_at_wafer (q : ℝ) (hq : 0 < q) :
    1 + deriv (fun y ↦ (cosh q + q * sinh q) * (sinh y - y * cosh y) + q * y * cosh q * sinh y) 0 = 1 := by
  have hder : HasDerivAt (fun y ↦ (cosh q + q * sinh q) * (sinh y - y * cosh y) + q * y * cosh q * sinh y) _ 0 :=
    (((hasDerivAt_id' _).sinh.fun_sub ((hasDerivAt_id' _).fun_mul (hasDerivAt_id' _).cosh)).const_mul (cosh q + q * sinh q)).fun_add ((((hasDerivAt_id' _).const_mul q).mul_const (cosh q)).fun_mul (hasDerivAt_id' _).sinh)
  rw [hder.deriv]
  norm_num

/-- At v = 1/(1 + rr), the dimensionless strong-slip growth rate Bb·v(1 − v)/(1 + Bb·v) equals (rr − 1)/(rr + 1). -/
theorem strong_slip_growth_rate_at_fastest_mode (Bb rr : ℝ) (hBb : 0 < Bb) (err : rr = √(1 + Bb)) :
    Bb * (1 / (1 + rr)) * (1 - 1 / (1 + rr)) / (1 + Bb * (1 / (1 + rr))) = (rr - 1) / (rr + 1) := by
  subst err
  grind

/-- With kc2 = Aas/(2π·gams·hh⁴), t0s = 48π²·mus·gams·hh⁵/Aas² and tfs = 8π·mus·hh³/Aas, the time 4·tfs/Bb, where Bb = 4·kc2·hh·bs, equals t0s·hh/(3·bs). -/
theorem strong_slip_time_scale_in_terms_of_no_slip_time (hh Aas gams mus bs kc2 t0s tfs : ℝ) (hhh : 0 < hh) (hAas : 0 < Aas) (hgams : 0 < gams)
    (hmus : 0 < mus) (hbs : 0 < bs) (ekc2 : kc2 = Aas / (2 * π * gams * hh ^ 4))
    (et0s : t0s = 48 * π ^ 2 * mus * gams * hh ^ 5 / Aas ^ 2)
    (etfs : tfs = 8 * π * mus * hh ^ 3 / Aas) :
    4 * tfs / (4 * kc2 * hh * bs) = t0s * hh / (3 * bs) := by
  subst etfs et0s ekc2
  field_simp
  ring

end SpinodalInstabilityOfAnUltrathinLiquid
